import Mathlib

/-!
# Exchange coupling, scaling and Wilson ratio in the SU(N) Kondo effect of a single donor

A donor level with Ns degenerate spin-valley flavours and repulsion Us tunnels, with flavour-independent combined amplitude Vs, to wide-band leads with density of states rhos per flavour; Gs = π·rhos·Vs² is its half-width. The isolated donor holds ns electrons; adding or removing one costs Ep or Em respectively, both much larger than Ns·Gs, with Ep + Em = Us. The variable xs is Em, which rises as the level falls. Second-order tunnelling gives an exchange coupling J and potential scattering K. The dimensionless coupling rhos·J has bare value gs at half-bandwidth D0s; Ds is the running cutoff. The ground state is assumed a Fermi liquid, with phase shift δ + al·E − ph·ν at energy E from the Fermi level. Here ν, an energy, is the excess occupation integrated over energy and summed over the other flavours. The perturbative and Fermi-liquid expressions are taken as given.
-/

open Real

namespace ExchangeCouplingScalingAndWilsonRatio

/-- The exchange coupling J = Vs²(1/Em + 1/Ep) equals Vs²(Ep + Em)/(Ep·Em). -/
theorem exchange_coupling_over_common_denominator (Ep Em Vs : ℝ) (hEp : 0 < Ep) (hEm : 0 < Em) (hVs : 0 < Vs) :
    Vs ^ 2 * (1 / Em + 1 / Ep) = Vs ^ 2 * (Ep + Em) / (Ep * Em) := by
  field_simp

/-- With J = Vs²(1/Em + 1/Ep), the potential scattering K = ns·J/Ns − Vs²/Ep equals (Vs²/Ns)[ns/Em − (Ns − ns)/Ep]. -/
theorem potential_scattering_in_terms_of_charging_energies (Ep Em Ns ns Vs : ℝ) (hEp : 0 < Ep) (hEm : 0 < Em) (hNs : 0 < Ns) (hns : 0 < ns)
    (hVs : 0 < Vs) :
    ns * Vs ^ 2 * (1 / Em + 1 / Ep) / Ns - Vs ^ 2 / Ep = Vs ^ 2 / Ns * (ns / Em - (Ns - ns) / Ep) := by
  field_simp
  ring

/-- The first-order shift of the mean donor charge, (Gs/π)[(Ns − ns)/Ep − ns/Em] with Gs = π·rhos·Vs², equals −Ns·rhos·K, where K = ns·J/Ns − Vs²/Ep and J = Vs²(1/Em + 1/Ep). -/
theorem charge_shift_proportional_to_potential_scattering (Ep Em Ns ns Vs rhos : ℝ) (hEp : 0 < Ep) (hEm : 0 < Em) (hNs : 0 < Ns) (hns : 0 < ns)
    (hVs : 0 < Vs) (hrhos : 0 < rhos) :
    π * rhos * Vs ^ 2 / π * ((Ns - ns) / Ep - ns / Em) = (-Ns) * rhos * (ns * Vs ^ 2 * (1 / Em + 1 / Ep) / Ns - Vs ^ 2 / Ep) := by
  field_simp
  ring

/-- The derivative of the first-order charge shift (Gs/π)[(Ns − ns)/(Us − xs) − ns/xs] with respect to the removal energy xs, at fixed Us and Gs and for xs ≠ Us, is (Gs/π)[(Ns − ns)/(Us − xs)² + ns/xs²], the charge susceptibility to this order. -/
theorem charge_susceptibility_as_derivative_of_charge_shift (Ns ns Gs Us xs : ℝ) (hNs : 0 < Ns) (hns : 0 < ns) (hGs : 0 < Gs) (hUs : 0 < Us)
    (hxs : 0 < xs) (hne : Us - xs ≠ 0) (hne1 : (Us - xs) ^ 2 ≠ 0) :
    deriv (fun xs ↦ Gs / π * ((Ns - ns) / (Us - xs) - ns / xs)) xs = Gs / π * ((Ns - ns) / (Us - xs) ^ 2 + ns / xs ^ 2) := by
  have hder : HasDerivAt (fun xs ↦ Gs / π * ((Ns - ns) / (Us - xs) - ns / xs)) _ xs :=
    (((hasDerivAt_const _ (Ns - ns)).fun_div ((hasDerivAt_id' _).const_sub Us) hne).fun_sub ((hasDerivAt_const _ ns).fun_div (hasDerivAt_id' _) (by positivity))).const_mul (Gs / π)
  rw [hder.deriv]
  ring

/-- The running coupling g = 1/[1/gs − Ns·ln(D0s/Ds)] satisfies the scaling equation Ds·dg/dDs = −Ns·g² wherever its denominator is nonzero. -/
theorem running_coupling_satisfies_scaling_equation (Ns gs Ds D0s : ℝ) (hNs : 0 < Ns) (hgs : 0 < gs) (hDs : 0 < Ds) (hD0s : 0 < D0s)
    (hne : 1 / gs - Ns * log (D0s / Ds) ≠ 0) :
    Ds * deriv (fun Ds ↦ 1 / (1 / gs - Ns * log (D0s / Ds))) Ds = (-Ns) * (1 / (1 / gs - Ns * log (D0s / Ds))) ^ 2 := by
  have hder : HasDerivAt (fun Ds ↦ 1 / (1 / gs - Ns * log (D0s / Ds))) _ Ds :=
    (hasDerivAt_const _ 1).fun_div (((((hasDerivAt_const _ D0s).fun_div (hasDerivAt_id' _) (by positivity)).log (by positivity)).const_mul Ns).const_sub (1 / gs)) hne
  rw [hder.deriv]
  field_simp
  ring

/-- With J = Vs²(1/Em + 1/Ep), the magnitude 1/(Ns·rhos·J) of the exponent in the Kondo temperature equals π·Em·Ep/[Ns·Gs·(Em + Ep)], where Gs = π·rhos·Vs². -/
theorem kondo_exponent_in_terms_of_level_width (Ep Em Ns Vs rhos : ℝ) (hEp : 0 < Ep) (hEm : 0 < Em) (hNs : 0 < Ns) (hVs : 0 < Vs)
    (hrhos : 0 < rhos) :
    1 / (Ns * rhos * Vs ^ 2 * (1 / Em + 1 / Ep)) = π * Em * Ep / (Ns * (π * rhos * Vs ^ 2) * (Em + Ep)) := by
  field_simp
  ring

/-- For Ns ≠ 1, the Wilson ratio 1 + ph/al equals Ns/(Ns − 1) − π·χ_c/[Ns(Ns − 1)·al], where χ_c = Ns[al − (Ns − 1)·ph]/π is the Fermi-liquid expression for the charge susceptibility. -/
theorem wilson_ratio_in_terms_of_charge_susceptibility (Ns al ph : ℝ) (hNs : 0 < Ns) (hal : 0 < al) (hph : 0 < ph) (hne : Ns - 1 ≠ 0)
    (hne1 : Ns * (Ns - 1) * al ≠ 0) :
    1 + ph / al = Ns / (Ns - 1) - π * (Ns * (al - (Ns - 1) * ph) / π) / (Ns * (Ns - 1) * al) := by
  field_simp
  ring

end ExchangeCouplingScalingAndWilsonRatio
